import Mathlib

/-!
# First gradient correction to the high-field drift speed of ions in their parent gas

Ions (charge e, mass M) flow steadily along a field E(x), are born at rest, and collide only by charge exchange with stationary atoms, with constant mean free path λ. Their drift is u = u₀/(1+Δ), where u₀ = √(2eEλ/(πM)). For slowly varying E and ion flux J, to first order Δ = ep/8 + ka/2, with ep = λE′/E and ka = λJ′/J (primes mean d/dx); t scales both gradients.

In a quasineutral model slab with Boltzmann electrons at temperature Tₑ, constant ionization frequency and drift u₀, the scaled drift w satisfies eE = k_B·Tₑ·w²/L and L·w′ = 1 + w³. Here L is 3√3/(2π) times the half-width, and mu = λ/L. The slab values of ep, ka and first-order Δ are epw, kaw and Dw. These relations are assumed; the theorems check algebra and calculus steps.
-/

open Real

namespace FirstGradientCorrectionToTheHigh

/-- For positive w and mu, the relative field gradient per mean free path in the slab, written as mu·(1 + w³)·(d(w²)/dw)/w², equals epw = 2·mu·(1 + w³)/w. -/
theorem slab_field_gradient_per_mean_free_path (w mu epw : ℝ) (hw : 0 < w) (hmu : 0 < mu) (eepw : epw = 2 * mu * (1 + w ^ 3) / w) :
    mu * (1 + w ^ 3) * deriv (fun w ↦ w ^ 2) w / w ^ 2 = epw := by
  subst eepw
  have hder : HasDerivAt (fun w ↦ w ^ 2) _ w :=
    (hasDerivAt_id' _).fun_pow 2
  rw [hder.deriv]
  field_simp
  ring

/-- For positive w and mu, with epw = 2·mu·(1 + w³)/w and kaw = mu/w, the field term epw/8 and the flux term kaw/2 add up to the first correction Dw = (mu/4)·(3/w + w²). -/
theorem slab_first_correction_is_field_term_plus_flux_term (w mu Dw epw kaw : ℝ) (hw : 0 < w) (hmu : 0 < mu) (eDw : Dw = mu / 4 * (3 / w + w ^ 2))
    (eepw : epw = 2 * mu * (1 + w ^ 3) / w) (ekaw : kaw = mu / w) :
    epw / 8 + kaw / 2 = Dw := by
  subst ekaw eepw eDw
  field_simp
  ring

/-- For positive w and mu, the flux term kaw/2 minus the field term epw/8 in the slab equals mu·(1 − w³)/(4w). -/
theorem slab_flux_term_minus_field_term (w mu epw kaw : ℝ) (hw : 0 < w) (hmu : 0 < mu) (eepw : epw = 2 * mu * (1 + w ^ 3) / w)
    (ekaw : kaw = mu / w) :
    kaw / 2 - epw / 8 = mu * (1 - w ^ 3) / (4 * w) := by
  subst ekaw eepw
  ring

/-- For w > 0, the derivative of ln(1 + w³)/3 with respect to w is w²/(1 + w³), which in the slab is the scaled field w² times d(x/L)/dw. -/
theorem slab_scaled_potential_drop_derivative (w : ℝ) (hw : 0 < w) :
    deriv (fun w ↦ log (1 + w ^ 3) / 3) w = w ^ 2 / (1 + w ^ 3) := by
  have hder : HasDerivAt (fun w ↦ log (1 + w ^ 3) / 3) _ w :=
    ((((hasDerivAt_id' _).fun_pow 3).const_add 1).log (by positivity)).div_const 3
  rw [hder.deriv]
  ring

/-- For positive ep and ka, the derivative of (1 + t·(ep/8 + ka/2))² with respect to t at t = 0 is ep/4 + ka. This is the first-order term of (1 + Δ)², the ratio of the true field to the field inferred by equating the drift with u₀. -/
theorem squared_drift_correction_first_order_coefficient (ep ka : ℝ) (hep : 0 < ep) (hka : 0 < ka) :
    deriv (fun t ↦ (1 + t * (ep / 8 + ka / 2)) ^ 2) 0 = ep / 4 + ka := by
  have hder : HasDerivAt (fun t ↦ (1 + t * (ep / 8 + ka / 2)) ^ 2) _ 0 :=
    (((hasDerivAt_id' _).mul_const (ep / 8 + ka / 2)).const_add 1).fun_pow 2
  rw [hder.deriv]
  ring

end FirstGradientCorrectionToTheHigh
